import Mathlib

/-!
# Optical energies and curve crossing of a two-state defect with linear and quadratic coupling

A point defect has a lower and an upper electronic state, each with a harmonic energy along one classical configuration coordinate q, a length measured from the lower minimum. The force constants are k1 (lower) and k2 (upper). The vertical gap between the states is v − f·q + gq·q²/2, so v is the gap at q = 0, f is minus the linear coefficient, gq is the second derivative of the gap with respect to q, and k2 = k1 + gq. The upper minimum lies at q = d, at an energy D above the lower minimum. Optical transitions are vertical, at fixed q. The relaxation energies are a = k2·d²/2 on the upper curve after absorption and g = k1·d²/2 on the lower curve after emission. With y = (q − d)/d, the curves cross where (g − a)·y² + 2·g·y − (D − g) = 0.
-/

open Real

namespace OpticalEnergiesAndCurveCrossingOf

/-- For positive quadratic coupling gq, the upper-state energy at q > 0 equals that of a parabola with force constant k1 + gq, centred at f/(k1 + gq), with minimum energy v − f²/(2(k1 + gq)). -/
theorem upper_energy_eq_displaced_parabola (k1 gq f v q : ℝ) (hk1 : 0 < k1) (hgq : 0 < gq) (hf : 0 < f) (hv : 0 < v) (hq : 0 < q) :
    v - f * q + (k1 + gq) * q ^ 2 / 2 = v - f ^ 2 / (2 * (k1 + gq)) + (k1 + gq) * (q - f / (k1 + gq)) ^ 2 / 2 := by
  field_simp
  ring

/-- The vertical gap between the two curves at the lower minimum, which is the absorption energy, equals D + k2·d²/2. -/
theorem absorption_energy_eq_minima_difference_add_relaxation (k1 k2 d D : ℝ) (hk1 : 0 < k1) (hk2 : 0 < k2) (hd : 0 < d) (hD : 0 < D) :
    D + k2 * (0 - d) ^ 2 / 2 - k1 * 0 ^ 2 / 2 = D + k2 * d ^ 2 / 2 := by
  ring

/-- The vertical gap between the two curves at the upper minimum, which is the emission energy, equals D − k1·d²/2. -/
theorem emission_energy_eq_minima_difference_sub_relaxation (k1 k2 d D : ℝ) (hk1 : 0 < k1) (hk2 : 0 < k2) (hd : 0 < d) (hD : 0 < D) :
    D + k2 * (d - d) ^ 2 / 2 - k1 * d ^ 2 / 2 = D - k1 * d ^ 2 / 2 := by
  ring

/-- One quarter of the discriminant of the crossing equation equals D² minus the product of the absorption energy D + a and the emission energy D − g. -/
theorem crossing_quarter_discriminant_eq_sq_sub_optical_product (D a g : ℝ) (hD : 0 < D) (ha : 0 < a) (hg : 0 < g) :
    g ^ 2 + (g - a) * (D - g) = D ^ 2 - (D + a) * (D - g) := by
  ring

/-- D² minus the product of the absorption and emission energies, written with the force constants and the displacement d, equals (d²/4)·(k1·k2·d² + 2·D·(k1 − k2)). -/
theorem sq_sub_optical_product_eq_force_constant_form (k1 k2 d D : ℝ) (hk1 : 0 < k1) (hk2 : 0 < k2) (hd : 0 < d) (hD : 0 < D) :
    D ^ 2 - (D + k2 * d ^ 2 / 2) * (D - k1 * d ^ 2 / 2) = d ^ 2 / 4 * (k1 * k2 * d ^ 2 + 2 * D * (k1 - k2)) := by
  ring

end OpticalEnergiesAndCurveCrossingOf
